import Mathlib

/-!
# Potential barrier for holes in a punched-through silicon p⁺np⁺ structure

In a silicon p⁺np⁺ structure biased beyond punch-through, holes cross the n layer from an injecting plane at x = 0 to a collecting plane at x = w. At both planes the hole density has the same chosen value, well below the donor density N. Between them, uniformly distributed ionized donors are taken as the only charge. The electrostatic potential is 0 at x = 0 and −U at x = w, so U > 0 is the voltage between the planes. Poisson's equation then gives the potential P(x/w)(1 − x/w) − Ux/w, where P = qNw²/(2ε), q is the elementary charge and ε the permittivity. For U < P its maximum lies inside the layer and forms the barrier for holes. The distance w and the density N stay fixed when U changes.
-/

open Real

namespace PotentialBarrierForHolesInA

/-- The derivative of the electrostatic potential with respect to x is zero at x = w(P − U)/(2P). -/
theorem potential_slope_zero_at_barrier_top (w P U : ℝ) (hw : 0 < w) (hP : 0 < P) (hU : 0 < U) :
    deriv (fun x ↦ P * (x / w) * (1 - x / w) - U * x / w) (w * (P - U) / (2 * P)) = 0 := by
  have hder : HasDerivAt (fun x ↦ P * (x / w) * (1 - x / w) - U * x / w) _ (w * (P - U) / (2 * P)) :=
    ((((hasDerivAt_id' _).div_const w).const_mul P).fun_mul (((hasDerivAt_id' _).div_const w).const_sub 1)).fun_sub (((hasDerivAt_id' _).const_mul U).div_const w)
  rw [hder.deriv]
  field_simp
  ring

/-- At x = w(P − U)/(2P), the electrostatic potential equals (P − U)²/(4P). -/
theorem potential_at_barrier_top (w P U : ℝ) (hw : 0 < w) (hP : 0 < P) (hU : 0 < U) :
    P * (w * (P - U) / (2 * P) / w) * (1 - w * (P - U) / (2 * P) / w) - U * (w * (P - U) / (2 * P)) / w = (P - U) ^ 2 / (4 * P) := by
  field_simp
  ring

/-- The derivative of the barrier height (P − U)²/(4P) with respect to the voltage U is −(P − U)/(2P). -/
theorem deriv_barrier_height_wrt_voltage (P U : ℝ) (hP : 0 < P) (hU : 0 < U) :
    deriv (fun U ↦ (P - U) ^ 2 / (4 * P)) U = (-(P - U)) / (2 * P) := by
  have hder : HasDerivAt (fun U ↦ (P - U) ^ 2 / (4 * P)) _ U :=
    (((hasDerivAt_id' _).const_sub P).fun_pow 2).div_const (4 * P)
  rw [hder.deriv]
  ring

end PotentialBarrierForHolesInA
